import Mathlib

/-!
# Dipole and quadrupole moments of a rigid point-charge water model

A rigid water model has charges q_H on both hydrogens and −2q_H on the bisector, a distance d from the oxygen toward the hydrogens. With O–H bond length r and bond angle θ, b = r sin(θ/2) is half the H–H distance, and hh = r cos(θ/2) is the distance from the oxygen to the H–H midpoint. The z axis follows the bisector; x is parallel to H–H.

The dipole is μ = 2q_H(hh − d). For charges qᵢ at positions sᵢ, the quadrupole tensor is Q_αβ = ½Σqᵢ(3s_iα s_iβ − sᵢ²δ_αβ), giving Q_T = (Q_xx − Q_yy)/2 = (3/2)q_H b². Moving the origin from the oxygen along z by z₀ = (hh + d)/2 − b²/(4(hh − d)) makes Q_zz vanish. The theorems take these formulas as given. The symbols mT and qT denote chosen target values of μ and Q_T.
-/

open Real

namespace DipoleAndQuadrupoleMomentsOfA

/-- For a three-site model (d = 0) with the tetrahedral angle, where hh = r/√3 and b = r√(2/3), the origin shift z₀ satisfies r + z₀ = r, so it is zero. -/
theorem tetrahedral_three_site_origin_shift_vanishes (r : ℝ) (hr : 0 < r) (hne : 4 * (r / √3 - 0) ≠ 0) :
    r + ((r / √3 + 0) / 2 - (r * √(2 / 3)) ^ 2 / (4 * (r / √3 - 0))) = r := by
  grind

/-- For positive b and qT, the hydrogen charge q_H = 2qT/(3b²) makes the quadrupole measure (3/2)q_H b² equal to the target qT. -/
theorem fitted_charge_gives_target_quadrupole (b qT : ℝ) (hb : 0 < b) (hqT : 0 < qT) :
    3 / 2 * (2 * qT / (3 * b ^ 2)) * b ^ 2 = qT := by
  field_simp

/-- For positive b, hh, mT and qT, the hydrogen charge q_H = 2qT/(3b²) and the position d = hh − 3b²·mT/(4qT) of the negative charge make the dipole 2q_H(hh − d) equal to the target mT. -/
theorem fitted_charge_and_site_give_target_dipole (b mT qT hh : ℝ) (hb : 0 < b) (hmT : 0 < mT) (hqT : 0 < qT) (hhh : 0 < hh) :
    2 * (2 * qT / (3 * b ^ 2)) * (hh - (hh - 3 * b ^ 2 * mT / (4 * qT))) = mT := by
  field_simp
  ring

end DipoleAndQuadrupoleMomentsOfA
